import Mathlib

/-!
# Arsine sensor currents through Knudsen pores and a solid membrane

An amperometric cell consumes arsine at an electrode behind a barrier of thickness L, holding the arsine concentration there at zero. Outside, an ideal gas at temperature T and total pressure p contains arsine at mole fraction x. Each arsine molecule gives n electrons; Fa is the Faraday constant and Rg the gas constant.

Two barriers are modelled. The first has long, straight, round pores of diameter d and total open cross-sectional area A, in which molecules collide only with the walls and leave them in random directions (Knudsen limit). Its current is ik, and M is the molar mass of arsine. The second is a solid membrane of area A, in which arsine dissolves in proportion to its partial pressure and diffuses. Its current is im, and its permeability, solubility times diffusion coefficient, is Pinf·exp(−Em/(Rg·T)), with Em a positive molar energy.
-/

open Real

namespace ArsineSensorCurrentsThroughKnudsenPores

/-- For the Knudsen pores, the logarithmic derivative of the current with respect to the logarithm of pressure, at fixed temperature and mole fraction, is 1. -/
theorem knudsen_current_log_deriv_pressure_eq_one (n Fa A T p x L Rg d M ik : ℝ) (hn : 0 < n) (hFa : 0 < Fa) (hA : 0 < A) (hT : 0 < T)
    (hp : 0 < p) (hx : 0 < x) (hL : 0 < L) (hRg : 0 < Rg) (hd : 0 < d) (hM : 0 < M)
    (eik : ik = n * Fa * A * (d / 3) * √(8 * Rg * T / (π * M)) * p * x / (L * Rg * T)) :
    p * deriv (fun p ↦ n * Fa * A * (d / 3) * √(8 * Rg * T / (π * M)) * p * x / (L * Rg * T)) p / ik = 1 := by
  subst eik
  have hder : HasDerivAt (fun p ↦ n * Fa * A * (d / 3) * √(8 * Rg * T / (π * M)) * p * x / (L * Rg * T)) _ p :=
    (((hasDerivAt_id' _).const_mul (n * Fa * A * (d / 3) * √(8 * Rg * T / (π * M)))).mul_const x).div_const (L * Rg * T)
  rw [hder.deriv]
  field_simp

/-- For the solid membrane at fixed pressure and mole fraction, the temperature derivative of the current, multiplied by T² and divided by the current, equals Em/Rg. -/
theorem membrane_current_temperature_sensitivity (n Fa A T p x L Rg Pinf Em im : ℝ) (hn : 0 < n) (hFa : 0 < Fa) (hA : 0 < A) (hT : 0 < T)
    (hp : 0 < p) (hx : 0 < x) (hL : 0 < L) (hRg : 0 < Rg) (hPinf : 0 < Pinf) (hEm : 0 < Em)
    (eim : im = n * Fa * A * Pinf * exp ((-Em) / (Rg * T)) * p * x / L) :
    T ^ 2 * deriv (fun T ↦ n * Fa * A * Pinf * exp ((-Em) / (Rg * T)) * p * x / L) T / im = Em / Rg := by
  subst eim
  have hder : HasDerivAt (fun T ↦ n * Fa * A * Pinf * exp ((-Em) / (Rg * T)) * p * x / L) _ T :=
    (((((hasDerivAt_const _ (-Em)).fun_div ((hasDerivAt_id' _).const_mul Rg) (by positivity)).exp.const_mul (n * Fa * A * Pinf)).mul_const p).mul_const x).div_const L
  rw [hder.deriv]
  field_simp
  ring

end ArsineSensorCurrentsThroughKnudsenPores
